import Mathlib

/-!
# Surface coverage under argon-ion cleaning with re-adsorption from the residual gas

An argon ion beam removes adsorbed molecules from a wafer while residual gas adsorbs anew. Each of the Ns sites per unit area holds at most one molecule. Arrivals are spread evenly over the surface, removed molecules do not return, and there is no thermal desorption. All parameters are constant, except that the ion flux is zero once the beam is off.

Fx and Jx are the fluxes of gas molecules and ions per unit wafer area and time. st is the sticking probability on an empty site, and Yx the mean number of molecules removed per ion from a fully covered surface. Coverage is the fraction of occupied sites: ths is its stationary value with the beam on, gen its value at time t with the beam on, off its value at time t after shut-off, and th0 its value at the start of either stage. taus is the relaxation time with the beam on.
-/

open Real

namespace SurfaceCoverageUnderArgonIonCleaning

/-- At the stationary coverage ths, the beam removes st·Fx·Yx·Jx/(st·Fx + Yx·Jx) molecules per unit area and time. -/
theorem removal_rate_at_stationary_coverage (st Fx Yx Jx ths : ℝ) (hst : 0 < st) (hFx : 0 < Fx) (hYx : 0 < Yx) (hJx : 0 < Jx)
    (eths : ths = st * Fx / (st * Fx + Yx * Jx)) :
    Yx * Jx * ths = st * Fx * Yx * Jx / (st * Fx + Yx * Jx) := by
  subst eths
  ring

/-- The coverage gen, which approaches ths exponentially with time constant taus, satisfies the rate equation with the beam on: Ns times its time derivative equals the adsorption rate st·Fx·(1 − gen) minus the removal rate Yx·Jx·gen. -/
theorem beam_on_coverage_satisfies_rate_equation (st Fx Yx Jx Ns t th0 taus ths gen : ℝ) (hst : 0 < st) (hFx : 0 < Fx) (hYx : 0 < Yx)
    (hJx : 0 < Jx) (hNs : 0 < Ns) (ht : 0 < t) (hth0 : 0 < th0)
    (etaus : taus = Ns / (st * Fx + Yx * Jx)) (eths : ths = st * Fx / (st * Fx + Yx * Jx))
    (egen : gen = ths + (th0 - ths) * exp ((-t) / taus)) :
    Ns * deriv (fun t ↦ st * Fx / (st * Fx + Yx * Jx) + (th0 - st * Fx / (st * Fx + Yx * Jx)) * exp ((-t) / (Ns / (st * Fx + Yx * Jx)))) t = st * Fx * (1 - gen) - Yx * Jx * gen := by
  subst egen eths etaus
  have hder : HasDerivAt (fun t ↦ st * Fx / (st * Fx + Yx * Jx) + (th0 - st * Fx / (st * Fx + Yx * Jx)) * exp ((-t) / (Ns / (st * Fx + Yx * Jx)))) _ t :=
    (((hasDerivAt_id' _).fun_neg.div_const (Ns / (st * Fx + Yx * Jx))).exp.const_mul (th0 - st * Fx / (st * Fx + Yx * Jx))).const_add (st * Fx / (st * Fx + Yx * Jx))
  rw [hder.deriv]
  field_simp
  ring

/-- At time zero, the expression for the coverage with the beam on equals the initial coverage th0. -/
theorem beam_on_coverage_starts_at_initial_value (st Fx Yx Jx Ns th0 : ℝ) (hst : 0 < st) (hFx : 0 < Fx) (hYx : 0 < Yx) (hJx : 0 < Jx)
    (hNs : 0 < Ns) (hth0 : 0 < th0) :
    st * Fx / (st * Fx + Yx * Jx) + (th0 - st * Fx / (st * Fx + Yx * Jx)) * exp ((-0) / (Ns / (st * Fx + Yx * Jx))) = th0 := by
  norm_num

/-- The coverage off, whose empty fraction decays exponentially from 1 − th0, satisfies the rate equation without the beam: Ns times its time derivative equals the adsorption rate st·Fx·(1 − off). -/
theorem beam_off_coverage_satisfies_rate_equation (st Fx Ns t th0 off : ℝ) (hst : 0 < st) (hFx : 0 < Fx) (hNs : 0 < Ns) (ht : 0 < t)
    (hth0 : 0 < th0) (eoff : off = 1 - (1 - th0) * exp ((-st) * Fx * t / Ns)) :
    Ns * deriv (fun t ↦ 1 - (1 - th0) * exp ((-st) * Fx * t / Ns)) t = st * Fx * (1 - off) := by
  subst eoff
  have hder : HasDerivAt (fun t ↦ 1 - (1 - th0) * exp ((-st) * Fx * t / Ns)) _ t :=
    ((((hasDerivAt_id' _).const_mul ((-st) * Fx)).div_const Ns).exp.const_mul (1 - th0)).const_sub 1
  rw [hder.deriv]
  field_simp
  ring

/-- The relaxation time with the beam on, divided by the time constant Ns/(st·Fx) with the beam off, equals the stationary coverage ths with the beam on. -/
theorem relaxation_time_ratio_eq_stationary_coverage (st Fx Yx Jx Ns taus ths : ℝ) (hst : 0 < st) (hFx : 0 < Fx) (hYx : 0 < Yx) (hJx : 0 < Jx)
    (hNs : 0 < Ns) (etaus : taus = Ns / (st * Fx + Yx * Jx))
    (eths : ths = st * Fx / (st * Fx + Yx * Jx)) :
    taus / (Ns / (st * Fx)) = ths := by
  subst eths etaus
  field_simp

end SurfaceCoverageUnderArgonIonCleaning
